import Mathlib

/-!
# Hartree and exchange terms in the uniform electron gas and a two-site model of LiH

Near self-consistency, the error of the Harris energy depends on the kernel K, the second derivative of the Hartree–exchange–correlation energy with respect to the density. Two systems are considered.

In a uniform electron gas of Fermi wavenumber kf, with local exchange and no correlation, the kernel at wavenumber q is K(q) = 4π/q² − π/kf² in Hartree atomic units. The first term is the Hartree part and the second the exchange part.

In a two-site model of LiH, two electrons occupy one orbital on H and one on Li. The occupations are n_H = 1 + x and n_Li = 1 − x, where x is the number of electrons transferred from Li to H. The Hartree energy is taken as ½·Us·(n_H² + n_Li²) + Vs·n_H·n_Li, with on-site repulsion Us and intersite repulsion Vs.
-/

open Real

namespace HartreeAndExchangeTermsInThe

/-- At q = 2·kf, the Hartree term 4π/q² of the uniform-gas kernel equals π/kf², the magnitude of the exchange term. -/
theorem hartree_and_exchange_kernels_cancel_at_twice_fermi_wavenumber (kf : ℝ) (hkf : 0 < kf) :
    4 * π / (2 * kf) ^ 2 = π / kf ^ 2 := by
  ring

/-- For positive transfer x and positive repulsions Us and Vs, the two-site Hartree energy with occupations 1 + x and 1 − x equals the constant Us + Vs plus (Us − Vs)·x². -/
theorem two_site_hartree_energy_quadratic_in_charge_transfer (x Us Vs : ℝ) (hx : 0 < x) (hUs : 0 < Us) (hVs : 0 < Vs) :
    Us * ((1 + x) ^ 2 + (1 - x) ^ 2) / 2 + Vs * (1 + x) * (1 - x) = Us + Vs + (Us - Vs) * x ^ 2 := by
  ring

end HartreeAndExchangeTermsInThe
